import Mathlib

/-!
# Bending of a graded SiGe disc beyond linear kinematics

A free disc of graded SiGe, of radius R and thickness tt, bends as a thin elastic plate with Föppl–von Kármán kinematics. kz is the curvature predicted by linear kinematics, kxx, kyy and kxy are the local curvature components, and lam is an increment added to kxx and kyy. The cubic crystal's plane-stress moduli are Qa = C₁₁−C₁₂²/C₁₁, Qb = C₁₂−C₁₂²/C₁₁ and Qc = C₄₄; M = Qa+Qb is the biaxial modulus.

For an isotropic plate with Poisson ratio nu and Young's modulus Y, expand in η = (Y/(16M))·(kz·R²/tt)², with ρ = r/R the scaled radial coordinate. The deflection w has slope −dw/dr = kz·R·(ρ+ηb₁+…), and the radial membrane stress is (Y·kz²·R²/16)·(1−ρ²+ηp₁+…). The first-order profiles are taken as given:
b₁(ρ) = −(2+nu)ρ + (1+nu)(3ρ³−ρ⁵)/2,
p₁(ρ) = −2(2+nu)(1−ρ²) + (1+nu)(1−ρ⁴) − (1+nu)(1−ρ⁶)/6.
-/

open Real

namespace BendingOfAGradedSigeDisc

/-- When lam is added to both kxx and kyy, the derivative of the local bending energy per unit area with respect to lam, at lam = 0, is (Qa + Qb)·tt³·((kxx + kyy)/2 − kz)/6. The thickness, moduli and curvatures are taken positive. -/
theorem bending_energy_derivative_under_equibiaxial_curvature_change (kz tt Qa Qb Qc kxx kyy kxy : ℝ) (hkz : 0 < kz) (htt : 0 < tt) (hQa : 0 < Qa)
    (hQb : 0 < Qb) (hQc : 0 < Qc) (hkxx : 0 < kxx) (hkyy : 0 < kyy) (hkxy : 0 < kxy) :
    deriv (fun lam ↦ tt ^ 3 * (Qa * ((kxx + lam - kz) ^ 2 + (kyy + lam - kz) ^ 2) / 2 + Qb * (kxx + lam - kz) * (kyy + lam - kz) + 2 * Qc * kxy ^ 2) / 12) 0 = (Qa + Qb) * tt ^ 3 * ((kxx + kyy) / 2 - kz) / 6 := by
  have hder : HasDerivAt (fun lam ↦ tt ^ 3 * (Qa * ((kxx + lam - kz) ^ 2 + (kyy + lam - kz) ^ 2) / 2 + Qb * (kxx + lam - kz) * (kyy + lam - kz) + 2 * Qc * kxy ^ 2) / 12) _ 0 :=
    ((((((((((hasDerivAt_id' _).const_add kxx).sub_const kz).fun_pow 2).fun_add ((((hasDerivAt_id' _).const_add kyy).sub_const kz).fun_pow 2)).const_mul Qa).div_const 2).fun_add (((((hasDerivAt_id' _).const_add kxx).sub_const kz).const_mul Qb).fun_mul (((hasDerivAt_id' _).const_add kyy).sub_const kz))).add_const (2 * Qc * kxy ^ 2)).const_mul (tt ^ 3)).div_const 12
  rw [hder.deriv]
  ring

/-- In the isotropic plate, the first-order slope profile b₁ equals −1 at the rim ρ = 1, for any positive Poisson ratio nu. -/
theorem first_order_slope_coefficient_at_rim_eq_neg_one (nu : ℝ) (hnu : 0 < nu) :
    (-(2 + nu)) * 1 + (1 + nu) * (3 * 1 ^ 3 - 1 ^ 5) / 2 = -1 := by
  ring

/-- In the isotropic plate with positive Poisson ratio nu, the first-order profile p₁ of the radial membrane stress equals −(19 + 7·nu)/6 at the centre ρ = 0. -/
theorem first_order_radial_stress_coefficient_at_centre (nu : ℝ) (hnu : 0 < nu) :
    (-2) * (2 + nu) * (1 - 0 ^ 2) + (1 + nu) * (1 - 0 ^ 4) - (1 + nu) * (1 - 0 ^ 6) / 6 = (-(19 + 7 * nu)) / 6 := by
  ring

end BendingOfAGradedSigeDisc
